import Mathlib

/-!
# Ring-shaped band extrema: quartic valence band and Rashba lower band

Two isotropic energy bands of a two-dimensional crystal are considered, each with its extremum on a ring in the plane of wave vectors. The magnitude of the wave vector, measured from the Γ point, is k, and electron energies are zero at Γ.

The first band is a valence band without spin–orbit coupling, modelled by the energy Ek = A2·k² − A4·k⁴. The coefficients A2 and A4 are positive, and k0s = √(A2/(2·A4)) is the radius of its ring.

The second band is the lower branch of an electron band with linear Rashba spin splitting, with energy b·k² − a·k. Here b = ħ²/(2m) > 0, with m the effective mass, and a > 0 is the Rashba coefficient; the two spin branches are b·k² ± a·k.
-/

open Real

namespace RingShapedBandExtremaQuarticValence

/-- The energy of the quartic valence band equals the constant A2²/(4·A4) minus A4 times the square of k² − A2/(2·A4). -/
theorem quartic_band_eq_completed_square (A2 A4 k Ek : ℝ) (hA2 : 0 < A2) (hA4 : 0 < A4) (hk : 0 < k)
    (eEk : Ek = A2 * k ^ 2 - A4 * k ^ 4) :
    Ek = A2 ^ 2 / (4 * A4) - A4 * (k ^ 2 - A2 / (2 * A4)) ^ 2 := by
  subst eEk
  field_simp
  ring

/-- The derivative of the quartic band energy with respect to k is zero at the ring radius k0s = √(A2/(2·A4)). -/
theorem quartic_band_deriv_zero_at_ring_radius (A2 A4 k0s : ℝ) (hA2 : 0 < A2) (hA4 : 0 < A4) (ek0s : k0s = √(A2 / (2 * A4))) :
    deriv (fun k ↦ A2 * k ^ 2 - A4 * k ^ 4) k0s = 0 := by
  subst ek0s
  have hder : HasDerivAt (fun k ↦ A2 * k ^ 2 - A4 * k ^ 4) _ (√(A2 / (2 * A4))) :=
    (((hasDerivAt_id' _).fun_pow 2).const_mul A2).fun_sub (((hasDerivAt_id' _).fun_pow 4).const_mul A4)
  rw [hder.deriv]
  grind

/-- The energy of the lower Rashba band equals a parabola in k with coefficient b, centred at k = a/(2·b) and shifted down by a²/(4·b). -/
theorem rashba_lower_band_eq_completed_square (k b a : ℝ) (hk : 0 < k) (hb : 0 < b) (ha : 0 < a) :
    b * k ^ 2 - a * k = b * (k - a / (2 * b)) ^ 2 - a ^ 2 / (4 * b) := by
  field_simp
  ring

end RingShapedBandExtremaQuarticValence
